import Mathlib

/-!
# Cathodic dissolution of aluminium: slow coat dissolution and a neutral sink

A cathodic current density j releases one OH⁻ per electron at aluminium, whose steady hydroxide coat dissolves, consuming one OH⁻ per aluminate ion. Ions diffuse steadily, without migration, across a film of thickness δ to an aluminate-free sink. The yield counts Al atoms lost per electron. The diffusivities are D_A (aluminate), D_OH and D_H; at equilibrium, surface concentrations obey c_A = K·c_OH. Define l = K·D_A/D_OH.

Slow dissolution: the sink holds no hydroxide, protons are neglected, and the aluminate flux is k(K·c_OH − c_A) with rate constant k. Da = kδ/D_A is the Damköhler number.

Neutral sink: the surface is at equilibrium, the sink holds H⁺ and OH⁻ at c₀, and [H⁺][OH⁻] = c₀² throughout. Here u = c_OH/c₀ and w = D_H/D_OH. With Faraday's constant F, the scaled current s = jδ/(F·D_OH·c₀) equals the outward aluminate plus hydroxide minus proton flux, in units of D_OH·c₀/δ.
-/

open Real

namespace CathodicDissolutionOfAluminiumSlowCoat

/-- The surface saturation c_A/(K·c_OH) = Da/(1 + Da) makes the dissolution flux of aluminate equal to its diffusive flux, both in units of D_A·K·c_OH/δ. -/
theorem surface_saturation_balances_dissolution_and_diffusion (Da : ℝ) (hDa : 0 < Da) :
    Da * (1 - Da / (1 + Da)) = Da / (1 + Da) := by
  field_simp
  ring

/-- With the aluminate-to-hydroxide flux ratio r = l·Da/(1 + Da) of slow dissolution, the yield r/(1 + r) equals l/(1 + l + 1/Da). -/
theorem slow_dissolution_yield_from_flux_ratio (l Da : ℝ) (hl : 0 < l) (hDa : 0 < Da) :
    l * Da / (1 + Da) / (1 + l * Da / (1 + Da)) = l / (1 + l + 1 / Da) := by
  field_simp
  ring

/-- For a neutral sink, the scaled aluminate flux l·u plus the scaled hydroxide-minus-proton flux (u − 1) − w(1/u − 1) equals l·u + (u − 1)(1 + w/u), the expression for the scaled current s. -/
theorem neutral_sink_current_from_fluxes (l u w : ℝ) (hl : 0 < l) (hu : 0 < u) (hw : 0 < w) :
    l * u + (u - 1) - w * (1 / u - 1) = l * u + (u - 1) * (1 + w / u) := by
  field_simp
  ring

/-- For positive l, w and u, the derivative of the scaled current s = l·u + (u − 1)(1 + w/u) with respect to the scaled surface hydroxide concentration u is 1 + l + w/u². -/
theorem neutral_sink_current_derivative_in_surface_hydroxide (l u w : ℝ) (hl : 0 < l) (hu : 0 < u) (hw : 0 < w) :
    deriv (fun u ↦ l * u + (u - 1) * (1 + w / u)) u = 1 + l + w / u ^ 2 := by
  have hder : HasDerivAt (fun u ↦ l * u + (u - 1) * (1 + w / u)) _ u :=
    ((hasDerivAt_id' _).const_mul l).fun_add (((hasDerivAt_id' _).sub_const 1).fun_mul (((hasDerivAt_const _ w).fun_div (hasDerivAt_id' _) (by positivity)).const_add 1))
  rw [hder.deriv]
  field_simp
  ring

end CathodicDissolutionOfAluminiumSlowCoat
